import Mathlib

/-!
# Normal strain of a cubic epitaxial film with (001) or (111) orientation

A cubic crystal film lies coherently on a thick substrate, which imposes the same strain ep along all in-plane directions. The top surface is free, and linear elasticity holds. Strains refer to the relaxed film; ep is positive, so the film is stretched in the plane.

c11, c12 and c44 are the elastic constants C₁₁, C₁₂ and C₄₄ in cubic axes, all taken as positive, with shear stress σ_yz = 2C₄₄ε_yz. Kb = (c11 + 2·c12)/3 is the bulk modulus, and Cp = (c11 − c12)/2 is the shear modulus that enters for (001); for (111) it is c44. da and db are the strain along the surface normal minus ep, for (001) and (111) respectively. Their expressions in terms of the moduli, which follow from zero normal stress, are premises here.
-/

open Real

namespace NormalStrainOfACubicEpitaxial

/-- For a (001) film with the given strain difference da, the strain along the surface normal is −2C₁₂/C₁₁ times the in-plane strain. -/
theorem normal_strain_001_from_elastic_constants (c11 c12 ep Cp Kb da : ℝ) (hc11 : 0 < c11) (hc12 : 0 < c12) (hep : 0 < ep)
    (hne : 3 * Kb + 4 * Cp ≠ 0) (eCp : Cp = (c11 - c12) / 2) (eKb : Kb = (c11 + 2 * c12) / 3)
    (eda : da = (-9) * Kb * ep / (3 * Kb + 4 * Cp)) :
    ep + da = (-2) * c12 / c11 * ep := by
  subst eda eKb eCp
  grind

/-- For a (111) film with the given strain difference db, the strain along the surface normal is −2(C₁₁ + 2C₁₂ − 2C₄₄)/(C₁₁ + 2C₁₂ + 4C₄₄) times the in-plane strain. -/
theorem normal_strain_111_from_elastic_constants (c11 c12 c44 ep Kb db : ℝ) (hc11 : 0 < c11) (hc12 : 0 < c12) (hc44 : 0 < c44)
    (hep : 0 < ep) (eKb : Kb = (c11 + 2 * c12) / 3)
    (edb : db = (-9) * Kb * ep / (3 * Kb + 4 * c44)) :
    ep + db = (-2) * (c11 + 2 * c12 - 2 * c44) / (c11 + 2 * c12 + 4 * c44) * ep := by
  subst edb eKb
  field_simp
  ring

end NormalStrainOfACubicEpitaxial
